import Mathlib

/-!
# Hole current and excess-hole profiles in the base of a pnp transistor

In the n-type base of a pnp transistor at low injection, the hole density is the equilibrium density times one plus the relative excess, and the electric field keeps its equilibrium value.

The first theorem uses sample profiles in scaled units. At position x, pe = exp(a·x) is the equilibrium hole density, ue = cos(b·x) the relative excess, dd = d·(1 + x²) the hole diffusion coefficient, m the hole mobility and fe the field; a, b and d are positive constants of these profiles.

The other theorems concern a uniform one-dimensional base with its emitter edge at x = 0 and its collector edge at x = w. Here l is the hole diffusion length. The relative excess is sinh((w − x)/l)/sinh(w/l) when driven from the emitter, and sinh(x/l)/sinh(w/l) when driven from the collector. Outward means out of the base.
-/

open Real

namespace HoleCurrentAndExcessHoleProfiles

/-- For the sample profiles, the hole current density divided by the elementary charge, written as drift plus diffusion, equals −dd·pe times the x-derivative of the relative excess. -/
theorem hole_drift_add_diffusion_eq_excess_gradient_for_sample_profiles (x a b d m dd pe fe ue : ℝ) (hx : 0 < x) (ha : 0 < a) (hb : 0 < b) (hd : 0 < d)
    (hm : 0 < m) (edd : dd = d * (1 + x ^ 2)) (epe : pe = exp (a * x))
    (efe : fe = dd * deriv (fun x ↦ exp (a * x)) x / (m * pe)) (eue : ue = cos (b * x)) :
    m * pe * (1 + ue) * fe - dd * deriv (fun x ↦ exp (a * x) * (1 + cos (b * x))) x = (-dd) * pe * deriv (fun x ↦ cos (b * x)) x := by
  subst eue efe epe edd
  have hder1 : HasDerivAt (fun x ↦ exp (a * x)) _ x :=
    ((hasDerivAt_id' _).const_mul a).exp
  have hder2 : HasDerivAt (fun x ↦ exp (a * x) * (1 + cos (b * x))) _ x :=
    ((hasDerivAt_id' _).const_mul a).exp.fun_mul (((hasDerivAt_id' _).const_mul b).cos.const_add 1)
  have hder3 : HasDerivAt (fun x ↦ cos (b * x)) _ x :=
    ((hasDerivAt_id' _).const_mul b).cos
  rw [hder1.deriv, hder2.deriv, hder3.deriv]
  field_simp
  ring

/-- For the relative hole excess driven from the emitter, the outward derivative at the emitter edge is 1/(l·tanh(w/l)). -/
theorem emitter_driven_excess_outward_deriv_at_emitter (w l : ℝ) (hw : 0 < w) (hl : 0 < l) :
    -deriv (fun x ↦ sinh ((w - x) / l) / sinh (w / l)) 0 = 1 / (l * tanh (w / l)) := by
  have hder : HasDerivAt (fun x ↦ sinh ((w - x) / l) / sinh (w / l)) _ 0 :=
    (((hasDerivAt_id' _).const_sub w).div_const l).sinh.div_const (sinh (w / l))
  rw [hder.deriv]
  simp only [Real.sinh_eq, Real.cosh_eq, Real.tanh_eq_sinh_div_cosh]
  field_simp
  ring

/-- For the relative hole excess driven from the collector, the outward derivative at the collector edge is 1/(l·tanh(w/l)). -/
theorem collector_driven_excess_outward_deriv_at_collector (w l : ℝ) (hw : 0 < w) (hl : 0 < l) :
    deriv (fun x ↦ sinh (x / l) / sinh (w / l)) w = 1 / (l * tanh (w / l)) := by
  have hder : HasDerivAt (fun x ↦ sinh (x / l) / sinh (w / l)) _ w :=
    ((hasDerivAt_id' _).div_const l).sinh.div_const (sinh (w / l))
  rw [hder.deriv]
  rw [Real.tanh_eq_sinh_div_cosh]
  field_simp

/-- For the relative hole excess driven from the emitter, the outward derivative at the collector edge is −1/(l·sinh(w/l)). -/
theorem emitter_driven_excess_outward_deriv_at_collector (w l : ℝ) (hw : 0 < w) (hl : 0 < l) :
    deriv (fun x ↦ sinh ((w - x) / l) / sinh (w / l)) w = (-1) / (l * sinh (w / l)) := by
  have hder : HasDerivAt (fun x ↦ sinh ((w - x) / l) / sinh (w / l)) _ w :=
    (((hasDerivAt_id' _).const_sub w).div_const l).sinh.div_const (sinh (w / l))
  rw [hder.deriv]
  simp
  ring

/-- For the relative hole excess driven from the collector, the outward derivative at the emitter edge is −1/(l·sinh(w/l)). -/
theorem collector_driven_excess_outward_deriv_at_emitter (w l : ℝ) (hw : 0 < w) (hl : 0 < l) :
    -deriv (fun x ↦ sinh (x / l) / sinh (w / l)) 0 = (-1) / (l * sinh (w / l)) := by
  have hder : HasDerivAt (fun x ↦ sinh (x / l) / sinh (w / l)) _ 0 :=
    ((hasDerivAt_id' _).div_const l).sinh.div_const (sinh (w / l))
  rw [hder.deriv]
  simp
  ring

end HoleCurrentAndExcessHoleProfiles
